import Mathlib

/-!
# The London moment of a rotating superconductor: field, sphere and ring

A superconductor rotates about z at angular velocity Ω. To first order, its current density j obeys μ₀λ²j = −Q, with penetration depth λ and Q = A − (m/e)u + (ħ/2e)∇θ (vector potential A, lattice velocity u, pair phase θ). The London field is B_L = 2mΩ/e.

Here ms is the electron mass m and ee the elementary charge e; pp, AA, uu are collinear components of momentum, A and u. In the curl, x, y are Cartesian coordinates and w is Ω.

For a sphere of radius R without applied field, y = R/λ. The radial profile of the azimuthal Q is C·i₁(r/λ) inside, with i₁(t) = cosh(t)/t − sinh(t)/t², and −B_L·r/2 + μ₀M/(4πr²) outside, M being the dipole moment.

For a thin ring, x is its radius and w the spacing of the angular velocities at which the current vanishes, so m = h/(4πx²w).
-/

open Real

namespace TheLondonMomentOfARotating

/-- For positive collinear p, A and u, the rotating-frame energy (p + eA)²/(2m) − up of an electron equals (p + eA − mu)²/(2m) + eAu − mu²/2. -/
theorem rotating_frame_energy_completed_square (pp ee AA uu ms : ℝ) (hpp : 0 < pp) (hee : 0 < ee) (hAA : 0 < AA) (huu : 0 < uu)
    (hms : 0 < ms) :
    (pp + ee * AA) ^ 2 / (2 * ms) - uu * pp = (pp + ee * AA - ms * uu) ^ 2 / (2 * ms) + ee * AA * uu - ms * uu ^ 2 / 2 := by
  field_simp
  ring

/-- The z component of the curl of the rigid-rotation velocity u = (−Ωy, Ωx, 0), multiplied by m/e, equals the London field 2mΩ/e. -/
theorem curl_of_rigid_rotation_gives_london_field (x y w ee ms : ℝ) (hx : 0 < x) (hy : 0 < y) (hw : 0 < w) (hee : 0 < ee) (hms : 0 < ms) :
    ms / ee * (deriv (fun x ↦ w * x) x - deriv (fun y ↦ (-w) * y) y) = 2 * ms * w / ee := by
  have hder1 : HasDerivAt (fun x ↦ w * x) _ x :=
    (hasDerivAt_id' _).const_mul w
  have hder2 : HasDerivAt (fun y ↦ (-w) * y) _ y :=
    (hasDerivAt_id' _).const_mul (-w)
  rw [hder1.deriv, hder2.deriv]
  ring

/-- With C = −3B_L·R/(2 sinh y) and M = (2πR³B_L/μ₀)(1 − 3 coth(y)/y + 3/y²), the inner and outer profiles of Q take the same value at the surface of the sphere. Both sides are written in units of B_L·λ. -/
theorem sphere_inner_and_outer_profiles_match_at_surface (y : ℝ) (hy : 0 < y) :
    (-3) * y / (2 * sinh y) * (cosh y / y - sinh y / y ^ 2) = (-y) / 2 + y * (1 - 3 * cosh y / (y * sinh y) + 3 / y ^ 2) / 2 := by
  field_simp
  ring

/-- At fixed ring radius x, the inferred mass, given by m/h = 1/(4πx²w), has logarithmic derivative w·∂ln(m/h)/∂w = −1 with respect to the spacing w of the current nulls. -/
theorem log_derivative_of_mass_in_null_spacing_eq_neg_one (x w : ℝ) (hx : 0 < x) (hw : 0 < w) :
    w * deriv (fun w ↦ log (1 / (4 * π * x ^ 2 * w))) w = -1 := by
  have hder : HasDerivAt (fun w ↦ log (1 / (4 * π * x ^ 2 * w))) _ w :=
    ((hasDerivAt_const _ 1).fun_div ((hasDerivAt_id' _).const_mul (4 * π * x ^ 2)) (by positivity)).log (by positivity)
  rw [hder.deriv]
  field_simp
  ring

end TheLondonMomentOfARotating
